import Mathlib

/-!
# Thermal ignition of a reacting gas in a cylinder: steps of the Frank-Kamenetskii analysis

A gas at rest in a long cylinder of radius R, with wall temperature T₀, releases heat at an Arrhenius rate (activation energy E, gas constant R_g). Heat moves by conduction with constant conductivity, and the reactant concentration stays at its ideal-gas value at T₀. Here ep = R_g·T₀/E, u = E/(R_g·T₀), z = (T−T₀)/(ep·T₀) is the scaled excess of the local temperature T, and x = r/R is the scaled distance from the axis. Linearising the Arrhenius exponent gives the steady heat balance z″ + z′/x + δ·exp(z) = 0, with z′(0) = 0 and z(1) = 0; primes mean d/dx. Its solutions are z = 2·ln((1+b)/(1+b·x²)), where the integration constant b > 0 satisfies δ = 8b/(1+b)². At fixed pressure, radius and composition, the Frank-Kamenetskii parameter δ is proportional to u³·exp(−u).
-/

open Real

namespace ThermalIgnitionOfAReactingGas

/-- For a positive temperature excess z, the Arrhenius exponent −E/(R_g·T) = −1/(ep·(1+ep·z)) equals its wall value −1/ep plus z/(1+ep·z). -/
theorem arrhenius_exponent_splits_into_wall_and_excess_terms (z ep : ℝ) (hz : 0 < z) (hep : 0 < ep) :
    (-1) / (ep * (1 + ep * z)) = (-1) / ep + z / (1 + ep * z) := by
  field_simp
  ring

/-- For the temperature profile z = 2·ln((1+b)/(1+b·x²)), the product x·z′ equals −4b·x²/(1+b·x²). -/
theorem radius_times_gradient_of_steady_profile (x b : ℝ) (hx : 0 < x) (hb : 0 < b) :
    x * deriv (fun x ↦ 2 * log ((1 + b) / (1 + b * x ^ 2))) x = (-4) * b * x ^ 2 / (1 + b * x ^ 2) := by
  have hder : HasDerivAt (fun x ↦ 2 * log ((1 + b) / (1 + b * x ^ 2))) _ x :=
    (((hasDerivAt_const _ (1 + b)).fun_div ((((hasDerivAt_id' _).fun_pow 2).const_mul b).const_add 1) (by positivity)).log (by positivity)).const_mul 2
  rw [hder.deriv]
  field_simp
  ring

/-- With v = −4b·x²/(1+b·x²), the expression −v·(v+4)/2, which stands for the scaled heat source times x², equals 8b·x²/(1+b·x²)². -/
theorem heat_source_expression_in_closed_form (x b : ℝ) (hx : 0 < x) (hb : 0 < b) :
    (-((-4) * b * x ^ 2 / (1 + b * x ^ 2))) * (4 - 4 * b * x ^ 2 / (1 + b * x ^ 2)) / 2 = 8 * b * x ^ 2 / (1 + b * x ^ 2) ^ 2 := by
  field_simp
  ring

/-- For the Frank-Kamenetskii parameter δ = 8b/(1+b)², the difference 2 − δ equals the non-negative quantity 2(1−b)²/(1+b)². -/
theorem two_minus_frank_kamenetskii_parameter_eq_twice_square (b : ℝ) (hb : 0 < b) :
    2 - 8 * b / (1 + b) ^ 2 = 2 * (1 - b) ^ 2 / (1 + b) ^ 2 := by
  field_simp
  ring

/-- The quantity −u·d/du ln(u³·exp(−u)), which expresses d ln δ/d ln T₀ in terms of u, equals u − 3. -/
theorem log_sensitivity_of_parameter_to_wall_temperature (u : ℝ) (hu : 0 < u) :
    (-u) * deriv (fun u ↦ log (u ^ 3 * exp (-u))) u = u - 3 := by
  have hder : HasDerivAt (fun u ↦ log (u ^ 3 * exp (-u))) _ u :=
    (((hasDerivAt_id' _).fun_pow 3).fun_mul (hasDerivAt_id' _).fun_neg.exp).log (by positivity)
  rw [hder.deriv]
  field_simp
  ring

/-- At a fixed positive temperature excess z, the derivative of the rate factor exp(z/(1+ep·z)) with respect to ep, taken at ep = 0, is −z²·exp(z). -/
theorem first_order_coefficient_of_arrhenius_factor (z : ℝ) (hz : 0 < z) (hne : 1 + 0 * z ≠ 0) :
    deriv (fun ep ↦ exp (z / (1 + ep * z))) 0 = (-z ^ 2) * exp z := by
  have hder : HasDerivAt (fun ep ↦ exp (z / (1 + ep * z))) _ 0 :=
    ((hasDerivAt_const _ z).fun_div (((hasDerivAt_id' _).mul_const z).const_add 1) (by positivity)).exp
  rw [hder.deriv]
  ring

end ThermalIgnitionOfAReactingGas
